import Mathlib

/-!
# Sensitivity of the diffusivity inferred from the spectrum of a continuity matrix

Excess carriers with constant diffusivity D and lifetime τ occupy a uniform, field-free, one-dimensional region with insulated ends, divided into cells of width h. The matrix of the discretised continuity equation has smallest eigenvalue x = 1/τ, second eigenvalue y and condition number k. Its spectrum gives Sf = k + y/x − 2 for the dimensionless quantity Sf = 4Dτ/h², and Df = x·Sf/4 for Df = D/h², the diffusivity divided by the squared cell width. These two relations are taken as premises, with x, y and k positive and Sf and Df nonzero. The theorems give the relative sensitivity of Df to each of x, y and k: the variable times the partial derivative of Df with respect to it, divided by Df, with the other two held fixed. At fixed h, these are also the relative sensitivities of D.
-/

open Real

namespace SensitivityOfTheDiffusivityInferredFrom

/-- At fixed second eigenvalue y and condition number k, the relative sensitivity of Df = D/h² to the smallest eigenvalue x is (k − 2)/Sf. -/
theorem diffusivity_sensitivity_to_smallest_eigenvalue (x y k Sf Df : ℝ) (hx : 0 < x) (hy : 0 < y) (hk : 0 < k) (hne : Df ≠ 0) (hne1 : Sf ≠ 0)
    (eSf : Sf = k + y / x - 2) (eDf : Df = x * Sf / 4) :
    x * deriv (fun x ↦ x * (k + y / x - 2) / 4) x / Df = (k - 2) / Sf := by
  subst eDf eSf
  have hder : HasDerivAt (fun x ↦ x * (k + y / x - 2) / 4) _ x :=
    ((hasDerivAt_id' _).fun_mul ((((hasDerivAt_const _ y).fun_div (hasDerivAt_id' _) (by positivity)).const_add k).sub_const 2)).div_const 4
  rw [hder.deriv]
  field_simp
  ring

/-- At fixed smallest eigenvalue x and condition number k, the relative sensitivity of Df = D/h² to the second eigenvalue y is the eigenvalue ratio y/x divided by Sf. -/
theorem diffusivity_sensitivity_to_second_eigenvalue (x y k Sf Df : ℝ) (hx : 0 < x) (hy : 0 < y) (hk : 0 < k) (hne : Df ≠ 0) (hne1 : Sf ≠ 0)
    (eSf : Sf = k + y / x - 2) (eDf : Df = x * Sf / 4) :
    y * deriv (fun y ↦ x * (k + y / x - 2) / 4) y / Df = y / x / Sf := by
  subst eDf eSf
  have hder : HasDerivAt (fun y ↦ x * (k + y / x - 2) / 4) _ y :=
    (((((hasDerivAt_id' _).div_const x).const_add k).sub_const 2).const_mul x).div_const 4
  rw [hder.deriv]
  field_simp

/-- At fixed eigenvalues x and y, the relative sensitivity of Df = D/h² to the condition number k is k/Sf. -/
theorem diffusivity_sensitivity_to_condition_number (x y k Sf Df : ℝ) (hx : 0 < x) (hy : 0 < y) (hk : 0 < k) (hne : Df ≠ 0) (hne1 : Sf ≠ 0)
    (eSf : Sf = k + y / x - 2) (eDf : Df = x * Sf / 4) :
    k * deriv (fun k ↦ x * (k + y / x - 2) / 4) k / Df = k / Sf := by
  subst eDf eSf
  have hder : HasDerivAt (fun k ↦ x * (k + y / x - 2) / 4) _ k :=
    ((((hasDerivAt_id' _).add_const (y / x)).sub_const 2).const_mul x).div_const 4
  rw [hder.deriv]
  field_simp

end SensitivityOfTheDiffusivityInferredFrom
